import Mathlib

/-!
# Casimir forces on a movable short in a one-dimensional transmission line

A lossless transmission line carries one field with wave speed v, in its ground state. Its Casimir energy is the zero-point energy minus that of an equal length of infinite line. These values are taken as premises: a segment of length x has Casimir energy −πħv/(24x) if both ends are shorted, and +πħv/(48x) if one end is shorted and the other open. The theorems use units with ħv = 1.

The line has fixed total length w and is shorted at its far end. A movable short at distance x from the near end divides it into segments of lengths x and w − x, whose energies add. The force on this short is minus the derivative of the Casimir energy with respect to x, counted positive towards larger x.
-/

open Real

namespace CasimirForcesOnAMovableShort

/-- With both ends of the line shorted, the Casimir energy is −π/(24x) − π/(24(w − x)). For positive x and w with x ≠ w, minus its derivative with respect to x, the force on the movable short, equals −π/(24x²) + π/(24(w − x)²). -/
theorem force_on_movable_short_between_shorted_ends (x w : ℝ) (hx : 0 < x) (hw : 0 < w) (hne : 24 * (w - x) ≠ 0)
    (hne1 : 24 * (w - x) ^ 2 ≠ 0) :
    -deriv (fun x ↦ (-π) / (24 * x) - π / (24 * (w - x))) x = (-π) / (24 * x ^ 2) + π / (24 * (w - x) ^ 2) := by
  have hder : HasDerivAt (fun x ↦ (-π) / (24 * x) - π / (24 * (w - x))) _ x :=
    ((hasDerivAt_const _ (-π)).fun_div ((hasDerivAt_id' _).const_mul 24) (by positivity)).fun_sub ((hasDerivAt_const _ π).fun_div (((hasDerivAt_id' _).const_sub w).const_mul 24) hne)
  rw [hder.deriv]
  field_simp
  ring

/-- For a segment of length x > 0 between an open end and the movable short, minus the derivative of the Casimir energy π/(48x) with respect to x equals π/(48x²). This segment's contribution to the force thus pushes the short away from the open end. -/
theorem repulsive_force_from_open_shorted_segment (x : ℝ) (hx : 0 < x) :
    -deriv (fun x ↦ π / (48 * x)) x = π / (48 * x ^ 2) := by
  have hder : HasDerivAt (fun x ↦ π / (48 * x)) _ x :=
    (hasDerivAt_const _ π).fun_div ((hasDerivAt_id' _).const_mul 48) (by positivity)
  rw [hder.deriv]
  ring

end CasimirForcesOnAMovableShort
